import Mathlib

/-!
# Depolarisation field and critical thickness of a ferroelectric capacitor

A flat capacitor holds a uniformly polarised ferroelectric film of thickness t, with no free charge between the electrodes. Its two interfaces act together as one series capacitance per area, ci. The film has polarisation P and field E, both counted as positive from the first electrode to the second; the voltage is the potential of the first minus that of the second. The displacement is D = g·E + P, where g is the absolute background permittivity (ε₀ times the relative one). The Landau energy per volume is −a·P² + b·P⁴ with a, b > 0, so the film law is E = −2a·P + 4b·P³. The symbol s is the slope of the inverse small-signal capacitance per area against film thickness, taken where D equals the zero-field polarisation √(a/(2b)) of the film material.
-/

open Real

namespace DepolarisationFieldAndCriticalThicknessOf

/-- With the depolarisation field −P/(g + ci·t) in the film, the voltage across the film is the negative of the voltage across the interfaces, as a short circuit requires. -/
theorem film_voltage_balances_interface_voltage (g ci t P : ℝ) (hg : 0 < g) (hci : 0 < ci) (ht : 0 < t) (hP : 0 < P) :
    (-P) / (g + ci * t) * t = (-(g * ((-P) / (g + ci * t)) + P)) / ci := by
  field_simp
  ring

/-- For the depolarisation field of the short-circuited capacitor, the background energy and the interface energy per film volume add up to P²/(2(g + ci·t)). -/
theorem short_circuit_electrostatic_energy (g ci t P : ℝ) (hg : 0 < g) (hci : 0 < ci) (ht : 0 < t) (hP : 0 < P) :
    g * (P / (g + ci * t)) ^ 2 / 2 + (P - g * P / (g + ci * t)) ^ 2 / (2 * ci * t) = P ^ 2 / (2 * (g + ci * t)) := by
  field_simp
  ring

/-- The Landau expression for the squared remanent polarisation at short circuit equals the film material's squared zero-field polarisation a/(2b) times (t − d_c)/(t + g/ci). Here d_c = (1/(2a) − g)/ci is the critical thickness for uniform polarisation. -/
theorem remanent_polarisation_sq_via_critical_thickness (a b g ci t : ℝ) (ha : 0 < a) (hb : 0 < b) (hg : 0 < g) (hci : 0 < ci) (ht : 0 < t) :
    (a - 1 / (2 * (g + ci * t))) / (2 * b) = a / (2 * b) * (t - (1 / (2 * a) - g) / ci) / (t + g / ci) := by
  field_simp
  ring

/-- The voltages across film and interfaces add up to (t + g/ci) times the film law in which the Landau coefficient −a is replaced by −a + 1/(2(g + ci·t)). -/
theorem total_voltage_as_film_law_with_shifted_coefficient (a b g ci t P : ℝ) (ha : 0 < a) (hb : 0 < b) (hg : 0 < g) (hci : 0 < ci) (ht : 0 < t)
    (hP : 0 < P) :
    t * ((-2) * a * P + 4 * b * P ^ 3) + (g * ((-2) * a * P + 4 * b * P ^ 3) + P) / ci = (t + g / ci) * (2 * ((-a) + 1 / (2 * (g + ci * t))) * P + 4 * b * P ^ 3) := by
  field_simp
  ring

/-- If a is expressed through the slope as s/(4(1 − s·g)), the critical thickness (1/(2a) − g)/ci becomes (2/s − 3g)/ci. -/
theorem critical_thickness_from_inverse_capacitance_slope (g ci s : ℝ) (hg : 0 < g) (hci : 0 < ci) (hs : 0 < s)
    (hne : 2 * (s / (4 * (1 - s * g))) ≠ 0) (hne1 : 4 * (1 - s * g) ≠ 0) :
    (1 / (2 * (s / (4 * (1 - s * g)))) - g) / ci = (2 / s - 3 * g) / ci := by
  field_simp
  ring

end DepolarisationFieldAndCriticalThicknessOf
